# In an open tight-binding chain with an attractive central site, the lowest level converges exponentially from above with chain length

Before computing a defect level on a finite cluster, one must choose how many host sites to keep around the defect. For one particle on an open chain with nearest-neighbour hopping and a single attractive site at its centre, the problems below bound the cut-off error in advance, using only the hopping and the defect strength.

## The cluster and its trial state

In Lean 4 with Mathlib:

```lean
import Mathlib

open Matrix Filter Topology

namespace DefectLevelCluster

noncomputable section
```

For a natural number $L$, the cluster consists of the integer sites $-L,\dots,L$, with open ends.

```lean
/-- The sites -L, ..., L of the open cluster. -/
abbrev Site (L : ℕ) : Type := ↥(Finset.Icc (-(L : ℤ)) (L : ℤ))
```

The matrix element between neighbours is $-t$. The central site has energy $-U$ and every other site has energy zero.

```lean
/-- Matrix element between sites i and j: hopping -t between neighbours, energy -U at site 0. -/
def element (t U : ℝ) (i j : ℤ) : ℝ :=
  (if j = i + 1 then -t else 0) + (if j = i - 1 then -t else 0)
    + (if j = i then (if i = 0 then -U else 0) else 0)
```

Restricting these elements to the cluster gives the real matrix $H_L$, written `chain t U L`. The bounds assume $t,U>0$, so the defect is attractive and the hopping elements are negative. Spin, interactions, longer-range hopping and disorder are absent from the model.

```lean
/-- The Hamiltonian of the open chain with a central defect. -/
def chain (t U : ℝ) (L : ℕ) : Matrix (Site L) (Site L) ℝ :=
  fun i j => element t U i j
```

`IsLowestLevel A E` says that $E$ is the least real number for which $Av=Ev$ has a nonzero real solution $v$.

```lean
/-- E is the lowest eigenvalue of the real matrix A. -/
def IsLowestLevel {n : Type*} [Fintype n] (A : Matrix n n ℝ) (E : ℝ) : Prop :=
  IsLeast {e : ℝ | ∃ v : n → ℝ, v ≠ 0 ∧ A *ᵥ v = e • v} E
```

Two parameters and one set of amplitudes are needed:

$$w=\sqrt{U^2+4t^2},\qquad z=\frac{w-U}{2t},\qquad \psi_n=z^{|n|}.$$

In the code these are `depth`, `decay` and `boundState`. The vector $\psi$ is not normalised.

```lean
/-- The energy scale w = √(U² + 4t²). -/
def depth (t U : ℝ) : ℝ := √(U ^ 2 + 4 * t ^ 2)

/-- The decay factor per site z = (w - U) / (2t), for t ≠ 0. -/
def decay (t U : ℝ) : ℝ := (depth t U - U) / (2 * t)

/-- The amplitude z^|n| at site n, for t ≠ 0. -/
def boundState (t U : ℝ) (n : ℤ) : ℝ := decay t U ^ n.natAbs
```

## (a) Size and equations of the decay factor

For $t,U>0$, show that

$$0<z<1,\qquad w=2tz+U,\qquad tz^2+Uz=t.$$

**Solution.** Since $w^2=U^2+4t^2>U^2$, we have $w>U$ and $z>0$. The definition of $z$ rearranges to $w=2tz+U$. Squaring gives $4t^2z^2+4tUz+U^2=U^2+4t^2$, and division by $4t$ leaves the quadratic. If $z\ge1$, its left side would be at least $t+U>t$, a contradiction.

In the code, `q` is the quadratic multiplied by $t$, and `q'` follows by cancelling that factor.

```lean
/-- For t, U > 0 the decay factor lies strictly between 0 and 1, and it satisfies
w = 2tz + U and tz² + Uz = t. -/
theorem decay_spec {t U : ℝ} (ht : 0 < t) (hU : 0 < U) :
    0 < decay t U ∧ decay t U < 1 ∧ depth t U = 2 * t * decay t U + U ∧
      t * decay t U ^ 2 + U * decay t U = t := by
  have ht2 : 0 < t ^ 2 := pow_pos ht 2
  have hw : depth t U ^ 2 = U ^ 2 + 4 * t ^ 2 := Real.sq_sqrt (by positivity)
  have hlt : U < depth t U := (Real.lt_sqrt hU.le).2 (by linarith)
  have hz : 0 < decay t U := div_pos (by linarith) (by linarith)
  have e : 2 * t * decay t U = depth t U - U :=
    mul_div_cancel₀ _ (by positivity)
  have q : t * (t * decay t U ^ 2 + U * decay t U - t) = 0 := by
    linear_combination (1 / 4) * (2 * t * decay t U + depth t U - U + 2 * U) * e + (1 / 4) * hw
  have q' : t * decay t U ^ 2 + U * decay t U = t := by
    have := (mul_eq_zero.1 q).resolve_left ht.ne'
    linarith
  refine ⟨hz, ?_, by linarith, q'⟩
  by_contra h
  have h1 : 1 ≤ decay t U ^ 2 := one_le_pow₀ (not_lt.1 h)
  have h2 := mul_le_mul_of_nonneg_left h1 ht.le
  have h3 := mul_pos hU hz
  linarith
```

## (b) The infinite chain

Show that for every integer $n$

$$-t\psi_{n+1}-t\psi_{n-1}-U\delta_{n0}\psi_n=-w\psi_n .$$

**Solution.** At $n=0$ the left side is $-2tz-U=-w$. For $n=k+1$ with $k\ge0$ it is $-tz^k(z^2+1)$. By (a), $wz=2tz^2+Uz=tz^2+t$, so this equals $-wz^{k+1}$. Negative $n$ follow by reflection.

The proof splits into the same three cases, and `linear_combination` inserts the two equations from (a). Since $z<1$, these amplitudes are square-summable and describe a bound state.

```lean
/-- For t, U > 0 the amplitudes z^|n| solve the Schrödinger equation of the infinite chain
with energy -w. -/
theorem infinite_chain {t U : ℝ} (ht : 0 < t) (hU : 0 < U) (n : ℤ) :
    -t * boundState t U (n + 1) + -t * boundState t U (n - 1)
      + (if n = 0 then -U * boundState t U n else 0) = -depth t U * boundState t U n := by
  obtain ⟨-, -, h1, h2⟩ := decay_spec ht hU
  unfold boundState
  rcases lt_trichotomy n 0 with h | h | h
  · obtain ⟨k, hk⟩ : ∃ k : ℕ, n = -(k : ℤ) - 1 := ⟨(-n - 1).toNat, by omega⟩
    rw [if_neg h.ne, show (n + 1).natAbs = k by omega, show (n - 1).natAbs = k + 2 by omega,
      show n.natAbs = k + 1 by omega]
    linear_combination decay t U ^ k * decay t U * h1 + decay t U ^ k * h2
  · rw [if_pos h, show (n + 1).natAbs = 1 by omega, show (n - 1).natAbs = 1 by omega,
      show n.natAbs = 0 by omega]
    linear_combination h1
  · obtain ⟨k, hk⟩ : ∃ k : ℕ, n = (k : ℤ) + 1 := ⟨(n - 1).toNat, by omega⟩
    rw [if_neg h.ne', show (n + 1).natAbs = k + 2 by omega, show (n - 1).natAbs = k by omega,
      show n.natAbs = k + 1 by omega]
    linear_combination decay t U ^ k * decay t U * h1 + decay t U ^ k * h2
```

## (c) Cutting the chain

Show that on the cluster

$$(H_L\psi)_i=-w\psi_i+tz^{L+1}\left(\delta_{i,L}+\delta_{i,-L}\right).$$

**Solution.** Inside the cluster nothing changes from (b). At $i=L$ the neighbour $L+1$ is missing. It would have contributed $-tz^{L+1}$, so its absence adds $+tz^{L+1}$. The same happens at $i=-L$. For $L=0$ both corrections fall on the single site.

Here `m1` and `m2` decide whether a neighbour lies in the cluster, `p1` and `p2` supply the corrections, and the last line uses (b).

```lean
/-- For t, U > 0 the truncated bound state solves the eigenvalue equation of the cluster with
energy -w, up to a residual t z^(L+1) from each missing outer neighbour. -/
theorem chain_boundState {t U : ℝ} (ht : 0 < t) (hU : 0 < U) (L : ℕ) (i : Site L) :
    (chain t U L *ᵥ fun j => boundState t U j) i = -depth t U * boundState t U i
      + (if (i : ℤ) = L then t * decay t U ^ (L + 1) else 0)
      + (if (i : ℤ) = -L then t * decay t U ^ (L + 1) else 0) := by
  obtain ⟨i, hi⟩ := i
  have hb := Finset.mem_Icc.1 hi
  have m1 : i + 1 ∈ Finset.Icc (-(L : ℤ)) (L : ℤ) ↔ ¬ i = L := by
    rw [Finset.mem_Icc]; omega
  have m2 : i - 1 ∈ Finset.Icc (-(L : ℤ)) (L : ℤ) ↔ ¬ i = -L := by
    rw [Finset.mem_Icc]; omega
  change ∑ j : Site L, element t U i j * boundState t U j = _
  rw [Finset.sum_coe_sort (Finset.Icc (-(L : ℤ)) (L : ℤ))
    (fun j => element t U i j * boundState t U j)]
  simp only [element, add_mul, ite_mul, zero_mul, Finset.sum_add_distrib,
    Finset.sum_ite_eq', m1, m2, hi, if_true, ite_not]
  -- a missing neighbour is the infinite-chain term plus a correction
  have p1 : (if i = L then 0 else -t * boundState t U (i + 1)) = -t * boundState t U (i + 1)
      + (if i = L then t * decay t U ^ (L + 1) else 0) := by
    split_ifs with h
    · rw [boundState, show (i + 1).natAbs = L + 1 by omega]; ring
    · ring
  have p2 : (if i = -L then 0 else -t * boundState t U (i - 1)) = -t * boundState t U (i - 1)
      + (if i = -L then t * decay t U ^ (L + 1) else 0) := by
    split_ifs with h
    · rw [boundState, show (i - 1).natAbs = L + 1 by omega]; ring
    · ring
  rw [p1, p2]
  linear_combination infinite_chain ht hU i
```

## (d) A lower bound from a positive vector

Let $A$ be a finite real matrix with $A_{ij}\le0$ for $i\ne j$, and let $\varphi$ have positive entries with $(A\varphi)_i\ge c\,\varphi_i$ for all $i$. Show that

$$Av=Ev,\quad v\ne0\quad\Longrightarrow\quad c\le E .$$

**Solution.** Let $m=\max_j|v_j|/\varphi_j>0$, attained at $i$, and choose $s=\pm1$ with $sv_i=|v_i|=m\varphi_i$. Every $j$ satisfies $sv_j\le m\varphi_j$. Multiplying by $A_{ij}\le0$ for $j\ne i$ reverses the inequality, while the terms with $j=i$ are equal. Summing over $j$,

$$E\,m\varphi_i=s(Av)_i\ge m(A\varphi)_i\ge c\,m\varphi_i,$$

and $m\varphi_i>0$ can be divided out.

The first inequality in this line is `key`. Symmetry of $A$ is not used.

```lean
/-- If A has nonpositive off-diagonal entries and a positive vector φ satisfies Aφ ≥ cφ at every
site, then every real eigenvalue of A is at least c. -/
theorem positive_trial_bound {n : Type*} [Fintype n] {A : Matrix n n ℝ}
    (hoff : ∀ i j, i ≠ j → A i j ≤ 0) {φ : n → ℝ} (hφ : ∀ i, 0 < φ i) {c : ℝ}
    (hc : ∀ i, c * φ i ≤ (A *ᵥ φ) i) {E : ℝ} {v : n → ℝ} (hv : v ≠ 0)
    (hE : A *ᵥ v = E • v) : c ≤ E := by
  obtain ⟨k, hk⟩ := Function.ne_iff.1 hv
  have : Nonempty n := ⟨k⟩
  -- the site where |v| is largest relative to φ
  obtain ⟨i, hi⟩ := Finite.exists_max (fun j => |v j| / φ j)
  obtain ⟨m, hm⟩ : ∃ m, m = |v i| / φ i := ⟨_, rfl⟩
  have him : ∀ j, |v j| / φ j ≤ m := fun j => by rw [hm]; exact hi j
  have hpos : 0 < m := lt_of_lt_of_le (div_pos (abs_pos.2 hk) (hφ k)) (him k)
  have hmi : m * φ i = |v i| := by rw [hm]; exact div_mul_cancel₀ _ (hφ i).ne'
  obtain ⟨s, hs, hsv⟩ : ∃ s : ℝ, |s| = 1 ∧ s * v i = |v i| := by
    rcases le_total 0 (v i) with h | h
    · exact ⟨1, by simp, by rw [abs_of_nonneg h]; ring⟩
    · exact ⟨-1, by simp, by rw [abs_of_nonpos h]; ring⟩
  have key : m * (A *ᵥ φ) i ≤ s * (A *ᵥ v) i := by
    simp only [Matrix.mulVec, dotProduct, Finset.mul_sum]
    refine Finset.sum_le_sum fun j _ => ?_
    by_cases hij : i = j
    · rw [← hij]
      exact le_of_eq (by linear_combination A i i * (hmi.trans hsv.symm))
    · have h1 : s * v j ≤ m * φ j := (le_abs_self _).trans (by
        rw [abs_mul, hs, one_mul]; exact (div_le_iff₀ (hφ j)).1 (him j))
      nlinarith [mul_nonneg (neg_nonneg.2 (hoff i j hij)) (sub_nonneg.2 h1)]
  rw [hE, Pi.smul_apply, smul_eq_mul] at key
  have h2 := mul_le_mul_of_nonneg_left (hc i) hpos.le
  have h3 : s * (E * v i) = E * (m * φ i) := by rw [hmi, ← hsv]; ring
  exact le_of_mul_le_mul_right (by linarith) (mul_pos hpos (hφ i))
```

## (e) The Rayleigh principle

Let $A$ be real symmetric with lowest level $E$. Show that for every real vector $x$

$$E\,(x\cdot x)\le x\cdot Ax .$$

**Solution.** Let $u_k$ be an orthonormal eigenbasis of $A-E$ with eigenvalues $\mu_k$. Then $Au_k=(\mu_k+E)u_k$, so minimality of $E$ gives $\mu_k\ge0$. Writing $x=\sum_kc_ku_k$, we get $x\cdot(A-E)x=\sum_k\mu_kc_k^2\ge0$.

`hpos` records that $A-E$ is positive semidefinite, by way of its eigenvalues. Evaluating that property at $x$ gives the claim.

```lean
/-- Rayleigh principle: the lowest level of a real symmetric matrix is at most the energy
expectation value of any trial vector, written without dividing by the norm. -/
theorem rayleigh {n : Type*} [Fintype n] [DecidableEq n] {A : Matrix n n ℝ}
    (hA : A.IsHermitian) {E : ℝ} (hE : IsLowestLevel A E) (x : n → ℝ) :
    E * (x ⬝ᵥ x) ≤ x ⬝ᵥ (A *ᵥ x) := by
  have hB : (A - E • (1 : Matrix n n ℝ)).IsHermitian :=
    hA.sub (by simp [Matrix.IsHermitian])
  -- the shifted matrix A - E has no negative eigenvalue
  have hpos : (A - E • (1 : Matrix n n ℝ)).PosSemidef := by
    rw [hB.posSemidef_iff_eigenvalues_nonneg]
    intro i
    have hv := hB.mulVec_eigenvectorBasis i
    rw [Matrix.sub_mulVec, Matrix.smul_mulVec, Matrix.one_mulVec] at hv
    have hne : (hB.eigenvectorBasis i).ofLp ≠ 0 := fun h =>
      hB.eigenvectorBasis.orthonormal.ne_zero i (by ext k; exact congrFun h k)
    have h : E ≤ hB.eigenvalues i + E :=
      hE.2 ⟨(hB.eigenvectorBasis i).ofLp, hne, by rw [add_smul, ← hv, sub_add_cancel]⟩
    change (0 : ℝ) ≤ hB.eigenvalues i
    linarith
  have h := hpos.dotProduct_mulVec_nonneg x
  rw [star_trivial, Matrix.sub_mulVec, Matrix.smul_mulVec, Matrix.one_mulVec, dotProduct_sub,
    dotProduct_smul, smul_eq_mul] at h
  linarith
```

## (f) Symmetry of the Hamiltonian

Show that

$$(H_L)_{ij}=(H_L)_{ji}.$$

**Solution.** Exchanging $i$ and $j$ exchanges the conditions $j=i+1$ and $j=i-1$, which carry the same value $-t$. The diagonal term is unaffected.

For a real matrix `IsHermitian` means symmetric. The proof runs through the cases of the definition.

```lean
/-- The Hamiltonian of the cluster is symmetric. -/
theorem chain_isHermitian (t U : ℝ) (L : ℕ) : (chain t U L).IsHermitian := by
  refine Matrix.IsHermitian.ext fun i j => ?_
  rw [star_trivial]
  unfold chain element
  split_ifs <;> first | ring1 | omega
```

## (g) Existence of a lowest level

Show that for all real $t,U$ and every $L$ the set

$$\{e\in\mathbb R:\ H_Lv=ev\ \text{for some } v\ne0\}$$

has a least element.

**Solution.** A finite matrix has finitely many eigenvalues. By (f) and the spectral theorem, $H_L$ has at least one real eigenvalue, since the cluster always contains site $0$. A finite nonempty set of reals has a least element.

Finiteness is `hfin`, and `Set.exists_min_image` picks the minimum.

```lean
/-- Every cluster has a lowest level. -/
theorem exists_lowest (t U : ℝ) (L : ℕ) : ∃ E, IsLowestLevel (chain t U L) E := by
  have hA := chain_isHermitian t U L
  let i : Site L := ⟨0, Finset.mem_Icc.2 (by omega)⟩
  have hfin : {e : ℝ | ∃ v : Site L → ℝ, v ≠ 0 ∧ chain t U L *ᵥ v = e • v}.Finite :=
    (Module.End.finite_hasEigenvalue (chain t U L).mulVecLin).subset
      fun e ⟨v, hv, h⟩ => Module.End.hasEigenvalue_of_hasEigenvector
        ⟨Module.End.mem_eigenspace_iff.2 h, hv⟩
  obtain ⟨E, hE, hmin⟩ := Set.exists_min_image _ id hfin
    ⟨hA.eigenvalues i, (hA.eigenvectorBasis i).ofLp,
      fun h => hA.eigenvectorBasis.orthonormal.ne_zero i (by ext k; exact congrFun h k),
      hA.mulVec_eigenvectorBasis i⟩
  exact ⟨E, hE, fun e he => hmin e he⟩
```

## (h) The error of the cluster level

For $t,U>0$, let $E$ be the lowest level of $H_L$. Show that

$$0\le E+w\le 2t\,z^{2L+1}.$$

**Solution.** For the lower bound, apply (d) with $\varphi=\psi$ and $c=-w$: the off-diagonal elements are $-t$ or $0$, and the residual in (c) is nonnegative.

For the upper bound, put $S=\sum_i\psi_i^2\ge\psi_0^2=1$. By (c), each end contributes $z^L\cdot tz^{L+1}$ to $\psi\cdot H_L\psi$, so

$$\psi\cdot H_L\psi=-wS+2tz^{2L+1}.$$

The normalised trial state therefore has energy $-w+2tz^{2L+1}/S$. By (e), $(E+w)S\le2tz^{2L+1}$, and since $E+w\ge0$ and $S\ge1$, the bound follows.

These steps are `hlow`, `hnorm`, `edge` with `henergy`, and `hray`. For $L=0$ the upper bound is an equality, because $E=-U$ and $w-U=2tz$. For a tolerance $\varepsilon>0$ in this model, any $L$ with $2tz^{2L+1}\le\varepsilon$ is large enough.

```lean
/-- For t, U > 0 the lowest level E of the cluster -L..L satisfies
0 ≤ E + w ≤ 2t z^(2L+1). -/
theorem defect_level_bounds {t U : ℝ} (ht : 0 < t) (hU : 0 < U) (L : ℕ) {E : ℝ}
    (hE : IsLowestLevel (chain t U L) E) :
    0 ≤ E + depth t U ∧ E + depth t U ≤ 2 * t * decay t U ^ (2 * L + 1) := by
  have hz := (decay_spec ht hU).1
  have hres := chain_boundState ht hU L
  have hlow : -depth t U ≤ E := by
    obtain ⟨v, hv, hEv⟩ := hE.1
    refine positive_trial_bound (φ := fun j : Site L => boundState t U j) ?_
      (fun j => pow_pos hz _) (fun i => ?_) hv hEv
    · intro i j _
      unfold chain element
      split_ifs <;> linarith
    · rw [hres i]
      have hr : 0 < t * decay t U ^ (L + 1) := by positivity
      split_ifs <;> linarith
  -- each end contributes t z^(2L+1) to ψ · H_L ψ, with ψ not normalised
  have edge (a : ℤ) (ha : a ∈ Finset.Icc (-(L : ℤ)) (L : ℤ)) (hn : a.natAbs = L) :
      ∑ i : Site L, boundState t U i * (if (i : ℤ) = a then t * decay t U ^ (L + 1) else 0)
        = t * decay t U ^ (2 * L + 1) := by
    rw [Finset.sum_coe_sort (Finset.Icc (-(L : ℤ)) (L : ℤ)) (fun n =>
      boundState t U n * (if n = a then t * decay t U ^ (L + 1) else 0))]
    simp only [mul_ite, mul_zero, Finset.sum_ite_eq', ha, if_true, boundState, hn]
    ring
  have hray := rayleigh (chain_isHermitian t U L) hE (fun j => boundState t U j)
  have hnorm : 1 ≤ ∑ i : Site L, boundState t U i * boundState t U i := by
    have h := Finset.single_le_sum
      (f := fun i : Site L => boundState t U i * boundState t U i)
      (fun i _ => mul_self_nonneg _)
      (Finset.mem_univ (⟨0, Finset.mem_Icc.2 (by omega)⟩ : Site L))
    simpa [boundState] using h
  have henergy : ∑ i : Site L, boundState t U i * (chain t U L *ᵥ fun j => boundState t U j) i
      = -depth t U * ∑ i : Site L, boundState t U i * boundState t U i
        + 2 * t * decay t U ^ (2 * L + 1) := by
    simp only [hres, mul_add, Finset.sum_add_distrib]
    rw [edge L (Finset.mem_Icc.2 (by omega)) (by omega),
      edge (-L) (Finset.mem_Icc.2 (by omega)) (by omega), Finset.mul_sum]
    have hc : ∑ i : Site L, boundState t U i * (-depth t U * boundState t U i)
        = ∑ i : Site L, -depth t U * (boundState t U i * boundState t U i) :=
      Finset.sum_congr rfl fun i _ => by ring
    rw [hc]
    ring
  simp only [dotProduct] at hray
  rw [henergy] at hray
  refine ⟨by linarith, ?_⟩
  nlinarith [mul_nonneg (show 0 ≤ E + depth t U by linarith) (sub_nonneg.2 hnorm)]
```

## (i) The limit of large clusters

For $t,U>0$, let $E_L$ be the lowest level of $H_L$. Show that

$$\lim_{L\to\infty}E_L=-w .$$

**Solution.** By (h), $-w\le E_L\le-w+2tz\,(z^2)^L$. Since $0<z^2<1$, the right side tends to $-w$, and $E_L$ is squeezed between the two.

The sequence is the function `E`, whose value at each $L$ is assumed to be the lowest level; (g) guarantees that such a sequence exists.

```lean
/-- For t, U > 0 the lowest level of the cluster tends to -w as the cluster grows. -/
theorem defect_level_tendsto {t U : ℝ} (ht : 0 < t) (hU : 0 < U) {E : ℕ → ℝ}
    (hE : ∀ L, IsLowestLevel (chain t U L) (E L)) :
    Tendsto E atTop (𝓝 (-depth t U)) := by
  obtain ⟨h0, h1, -, -⟩ := decay_spec ht hU
  have h := ((tendsto_pow_atTop_nhds_zero_of_lt_one (sq_nonneg (decay t U))
    (pow_lt_one₀ h0.le h1 two_ne_zero)).const_mul (2 * t * decay t U)).const_add (-depth t U)
  rw [mul_zero, add_zero] at h
  refine tendsto_of_tendsto_of_tendsto_of_le_of_le tendsto_const_nhds h (fun L => ?_)
    (fun L => ?_)
  · change -depth t U ≤ E L
    linarith [(defect_level_bounds ht hU L (hE L)).1]
  · change E L ≤ -depth t U + 2 * t * decay t U * (decay t U ^ 2) ^ L
    have e : 2 * t * decay t U ^ (2 * L + 1) = 2 * t * decay t U * (decay t U ^ 2) ^ L := by
      rw [← pow_mul]; ring
    linarith [(defect_level_bounds ht hU L (hE L)).2]

end

end DefectLevelCluster
```

```lean
#print axioms DefectLevelCluster.exists_lowest
#print axioms DefectLevelCluster.defect_level_tendsto
```

```
'DefectLevelCluster.exists_lowest' depends on axioms: [propext, Classical.choice, Quot.sound]
'DefectLevelCluster.defect_level_tendsto' depends on axioms: [propext, Classical.choice, Quot.sound]
```
